import Mathlib

/-!
# Hashin–Shtrikman bounds and coated spheres in a two-phase dielectric

A dielectric, isotropic on the large scale, consists of two linear isotropic phases in a static field without free charge. The host has relative permittivity kh; the other phase has permittivity ki and volume fraction ff; dl = ki−kh. With gf = 3kh/(3kh+(1−ff)·dl), the Hashin–Shtrikman bound on the effective permittivity is Gf = kh+ff·dl·gf (lower for dl>0, upper for dl<0).

Dirichlet's principle, with a constant auxiliary vector equal to t times the mean field, gives the trial bound kh+2ff·t−ff·t²·(1/dl+(1−ff)/(3kh)). Ev and Pv are the magnitudes of the local field and the auxiliary vector, here taken as parallel.

A coated sphere has a core of permittivity ki and volume fraction ff inside a shell of permittivity kh; bt = dl/(ki+2kh). The trial bound and the electrostatic expressions for the coated sphere are taken as given.
-/

open Real

namespace HashinShtrikmanBoundsAndCoatedSpheres

/-- For nonzero permittivity contrast dl, the energy term dl·Ev² exceeds the expression 2·Pv·Ev − Pv²/dl by the signed amount dl·(Ev − Pv/dl)². -/
theorem field_energy_term_completed_square (kh ki Ev Pv dl : ℝ) (hkh : 0 < kh) (hki : 0 < ki) (hEv : 0 < Ev) (hPv : 0 < Pv)
    (hne : dl ≠ 0) (edl : dl = ki - kh) :
    dl * Ev ^ 2 - (2 * Pv * Ev - Pv ^ 2 / dl) = dl * (Ev - Pv / dl) ^ 2 := by
  subst edl
  field_simp
  ring

/-- Evaluated at t = dl·gf, the trial bound equals the Hashin–Shtrikman value Gf. -/
theorem trial_bound_at_dl_mul_gf_eq_hashin_shtrikman (kh ki ff dl gf Gf : ℝ) (hkh : 0 < kh) (hki : 0 < ki) (hff : 0 < ff)
    (hne : 3 * kh + (1 - ff) * dl ≠ 0) (hne1 : ki - kh ≠ 0) (edl : dl = ki - kh)
    (egf : gf = 3 * kh / (3 * kh + (1 - ff) * dl)) (eGf : Gf = kh + ff * dl * gf) :
    kh + 2 * ff * (dl * gf) - ff * (dl * gf) ^ 2 * (1 / (ki - kh) + (1 - ff) / (3 * kh)) = Gf := by
  subst eGf egf edl
  field_simp
  ring

/-- For nonzero contrast dl, the Hashin–Shtrikman value Gf can be written as kh + ff/(1/dl + (1 − ff)/(3kh)). -/
theorem hashin_shtrikman_reciprocal_contrast_form (kh ki ff dl gf Gf : ℝ) (hkh : 0 < kh) (hki : 0 < ki) (hff : 0 < ff)
    (hne : 3 * kh + (1 - ff) * dl ≠ 0) (hne1 : 1 / dl + (1 - ff) / (3 * kh) ≠ 0)
    (hne2 : dl ≠ 0) (edl : dl = ki - kh) (egf : gf = 3 * kh / (3 * kh + (1 - ff) * dl))
    (eGf : Gf = kh + ff * dl * gf) :
    Gf = kh + ff / (1 / dl + (1 - ff) / (3 * kh)) := by
  subst eGf egf edl
  field_simp

/-- The expression kh·(1 + 2ff·bt)/(1 − ff·bt), the outside permittivity for which a coated sphere leaves a uniform field undisturbed, equals the Hashin–Shtrikman value Gf. -/
theorem coated_sphere_permittivity_eq_hashin_shtrikman (kh ki ff dl gf Gf bt : ℝ) (hkh : 0 < kh) (hki : 0 < ki) (hff : 0 < ff)
    (hne : 3 * kh + (1 - ff) * dl ≠ 0) (hne1 : 1 - ff * bt ≠ 0) (edl : dl = ki - kh)
    (egf : gf = 3 * kh / (3 * kh + (1 - ff) * dl)) (eGf : Gf = kh + ff * dl * gf)
    (ebt : bt = dl / (ki + 2 * kh)) :
    kh * (1 + 2 * ff * bt) / (1 - ff * bt) = Gf := by
  subst ebt eGf egf edl
  grind

/-- The expression (1 − bt)/(1 − ff·bt), the ratio of the core field of a coated sphere to the undisturbed outside field, equals gf. -/
theorem coated_sphere_core_field_ratio_eq_gf (kh ki ff dl bt gf : ℝ) (hkh : 0 < kh) (hki : 0 < ki) (hff : 0 < ff)
    (hne : 3 * kh + (1 - ff) * dl ≠ 0) (hne1 : 1 - ff * bt ≠ 0) (edl : dl = ki - kh)
    (ebt : bt = dl / (ki + 2 * kh)) (egf : gf = 3 * kh / (3 * kh + (1 - ff) * dl)) :
    (1 - bt) / (1 - ff * bt) = gf := by
  subst egf ebt edl
  field_simp
  ring

/-- At fixed host permittivity kh and volume fraction ff, the derivative of the Hashin–Shtrikman value with respect to the permittivity ki of the other phase is ff·gf². -/
theorem hashin_shtrikman_deriv_wrt_inclusion_permittivity (kh ki ff dl gf : ℝ) (hkh : 0 < kh) (hki : 0 < ki) (hff : 0 < ff)
    (hne : 3 * kh + (1 - ff) * dl ≠ 0) (hne1 : 3 * kh + (1 - ff) * (ki - kh) ≠ 0)
    (edl : dl = ki - kh) (egf : gf = 3 * kh / (3 * kh + (1 - ff) * dl)) :
    deriv (fun ki ↦ kh + ff * (ki - kh) * (3 * kh / (3 * kh + (1 - ff) * (ki - kh)))) ki = ff * gf ^ 2 := by
  subst egf edl
  have hder : HasDerivAt (fun ki ↦ kh + ff * (ki - kh) * (3 * kh / (3 * kh + (1 - ff) * (ki - kh)))) _ ki :=
    ((((hasDerivAt_id' _).sub_const kh).const_mul ff).fun_mul ((hasDerivAt_const _ (3 * kh)).fun_div ((((hasDerivAt_id' _).sub_const kh).const_mul (1 - ff)).const_add (3 * kh)) hne1)).const_add kh
  rw [hder.deriv]
  field_simp
  ring

end HashinShtrikmanBoundsAndCoatedSpheres
